import Mathlib

/-!
# Hyperfine structure of the 5p doublet of ¹¹⁵In: intervals, level couplings and Zeeman slope

The model is one p electron in ¹¹⁵In (I = 9/2). For general spins, si = I and sj = J are the nuclear and electronic angular momenta, F the total, and mq = F−I. With K = F(F+1)−I(I+1)−J(J+1), the first-order dipole energy is c₁K/(2IJ), c₁ being IJ times the dipole constant. In p₃/₂ the quadrupole energy is (B/4)(3/2)K(K+1)/108 plus an F-independent term; pb = B is the quadrupole constant. In the p₃/₂ interval, x = F and pa = A′, that level's dipole constant. In the coupling identity, pa = a = 15A′/8, and the squared p₁/₂–p₃/₂ couplings for F = 5, 4 are taken as V₅² = 6(a/2+B/6)², V₄² = (44/9)(a/2−B/4)². In the Breit–Rabi root, u = m_F/5 and x = (g_Jμ_B+g_Iμ_N)ℬ/W, with applied field ℬ and zero-field p₁/₂ interval W.
-/

open Real

namespace HyperfineStructureOfThePDoublet

/-- For F = I + m with I, J and m positive, the dipole factor K/(2IJ) equals the equally spaced term m/J minus the correction (J(J+1) − m(m+1))/(2IJ). -/
theorem dipole_factor_eq_ladder_minus_correction (si sj mq : ℝ) (hsi : 0 < si) (hsj : 0 < sj) (hmq : 0 < mq) :
    ((si + mq) * (si + mq + 1) - si * (si + 1) - sj * (sj + 1)) / (2 * si * sj) = mq / sj - (sj * (sj + 1) - mq * (mq + 1)) / (2 * si * sj) := by
  field_simp
  ring

/-- For J = 1/2 and I > 0, the dipole factor K/(2IJ) at F = I + 1/2 exceeds its value at F = I − 1/2 by 2(1 + 1/(2I)). This is the hyperfine interval in units of c₁. -/
theorem dipole_factor_interval_for_j_half (si : ℝ) (hsi : 0 < si) :
    ((si + 1 / 2) * (si + 3 / 2) - (si - 1 / 2) * (si + 1 / 2)) / si = 2 * (1 + 1 / (2 * si)) := by
  field_simp
  ring

/-- For I = 9/2, J = 3/2 and positive F, A′ and B, the Landé interval A′F plus the difference of the quadrupole energies at F and F − 1 equals A′F[1 + (B/A′)(F² − 28)/72]. -/
theorem p_three_halves_interval_with_quadrupole_correction (x pa pb : ℝ) (hx : 0 < x) (hpa : 0 < pa) (hpb : 0 < pb) :
    pa * x + pb / 4 * 3 / 2 * ((x * (x + 1) - 57 / 2) * (x * (x + 1) - 55 / 2) - (x * (x - 1) - 57 / 2) * (x * (x - 1) - 55 / 2)) / 108 = pa * x * (1 + pb / pa * (x ^ 2 - 28) / 72) := by
  field_simp
  ring

/-- For positive a and B, the squared hyperfine couplings between p₁/₂ and p₃/₂ at F = 5 and F = 4 differ by V₅² − V₄² = 5(2a² + 16aB − B²)/36. -/
theorem difference_of_squared_doublet_couplings (pa pb : ℝ) (hpa : 0 < pa) (hpb : 0 < pb) :
    6 * (pa / 2 + pb / 6) ^ 2 - 44 / 9 * (pa / 2 - pb / 4) ^ 2 = 5 * (2 * pa ^ 2 + 16 * pa * pb - pb ^ 2) / 36 := by
  ring

/-- For u > 0, the derivative of the Breit–Rabi root √(1 + 2ux + x²) with respect to the dimensionless field x equals u at x = 0. -/
theorem breit_rabi_root_slope_at_zero_field (u : ℝ) (hu : 0 < u) :
    deriv (fun x ↦ √(1 + 2 * u * x + x ^ 2)) 0 = u := by
  have hder : HasDerivAt (fun x ↦ √(1 + 2 * u * x + x ^ 2)) _ 0 :=
    ((((hasDerivAt_id' _).const_mul (2 * u)).const_add 1).fun_add ((hasDerivAt_id' _).fun_pow 2)).sqrt (by positivity)
  rw [hder.deriv]
  norm_num

end HyperfineStructureOfThePDoublet
